import Mathlib

/-!
# Diffusion Monte Carlo energies: nuclear motion, a harmonic well and a trapped ion

In unguided diffusion Monte Carlo (atomic units), walkers settle into the ground state φ₀. With averages ⟨·⟩ weighted by φ₀, not φ₀², the energy is ⟨V⟩. Its slope in a parameter s is ⟨∂V/∂s⟩ plus the redistribution term Cov(V,f), where f = ∂(ln φ₀)/∂s.

For a one-electron ion, z is the nuclear charge, Ms the nuclear mass in electron masses, and V = −z/r. The energy is −μz²/2, with reduced mass μ = Ms/(Ms+1), or 1 for a fixed nucleus.

For a unit-mass oscillator with angular frequency w, V = w²x²/2, and f = −x²/2 for s = w; x2 is ⟨x²⟩ and x4 is ⟨x⁴⟩.

For the fixed-nucleus ion in a trap λr², f = −r³/(3z) − r²/z² at s = λ = 0; fmean is ⟨f⟩ and Vfmean is ⟨Vf⟩.

These formulas and the moments of φ₀ are taken as given.
-/

open Real

namespace DiffusionMonteCarloEnergiesNuclearMotion

/-- The diffusion constants of the electron, 1/2, and of the nucleus, 1/(2Ms), add up to 1/(2μ), with reduced mass μ = Ms/(Ms + 1). -/
theorem diffusion_constants_add_to_reduced_mass_form (Ms : ℝ) (hMs : 0 < Ms) :
    1 / 2 + 1 / (2 * Ms) = 1 / (2 * (Ms / (Ms + 1))) := by
  field_simp

/-- The energy −μz²/2 with a moving nucleus exceeds the fixed-nucleus energy −z²/2 by z²/(2(Ms + 1)). -/
theorem finite_nuclear_mass_energy_shift (z Ms : ℝ) (hz : 0 < z) (hMs : 0 < Ms) :
    (-(Ms / (Ms + 1))) * z ^ 2 / 2 - (-z ^ 2) / 2 = z ^ 2 / (2 * (Ms + 1)) := by
  field_simp
  ring

/-- Given ⟨x²⟩ = 1/w, the walker average of the oscillator potential, w²⟨x²⟩/2, equals w/2. -/
theorem oscillator_mean_potential_eq_half_frequency (w x2 : ℝ) (hw : 0 < w) (ex2 : x2 = 1 / w) :
    w ^ 2 * x2 / 2 = w / 2 := by
  subst ex2
  field_simp

/-- Given ⟨x²⟩ = 1/w and ⟨x⁴⟩ = 3/w², the variance of x² over the walkers is 2/w². -/
theorem oscillator_variance_of_x_squared (w x2 x4 : ℝ) (hw : 0 < w) (ex2 : x2 = 1 / w) (ex4 : x4 = 3 / w ^ 2) :
    x4 - x2 ^ 2 = 2 / w ^ 2 := by
  subst ex4 ex2
  ring

/-- Given ⟨x²⟩ = 1/w and ⟨x⁴⟩ = 3/w², the oscillator's redistribution term −(w²/4)Var(x²) equals −1/2 at every positive frequency w. -/
theorem oscillator_redistribution_term_eq_neg_half (w x2 x4 : ℝ) (hw : 0 < w) (ex2 : x2 = 1 / w) (ex4 : x4 = 3 / w ^ 2) :
    (-w ^ 2) / 4 * (x4 - x2 ^ 2) = (-1) / 2 := by
  subst ex4 ex2
  field_simp
  ring

/-- For the trap, with the moments ⟨r³⟩ = 60/z³ and ⟨r²⟩ = 12/z² inserted, the average ⟨f⟩ = −⟨r³⟩/(3z) − ⟨r²⟩/z² equals −32/z⁴. -/
theorem trap_mean_log_derivative (z fmean : ℝ) (hz : 0 < z)
    (efmean : fmean = (-(60 / z ^ 3)) / (3 * z) - 12 / z ^ 2 / z ^ 2) :
    fmean = (-32) / z ^ 4 := by
  subst efmean
  ring

/-- For the trap, with the moments ⟨r²⟩ = 12/z² and ⟨r⟩ = 3/z inserted, the average of the Coulomb potential times f, ⟨Vf⟩ = ⟨r²⟩/3 + ⟨r⟩/z, equals 7/z². -/
theorem trap_mean_potential_times_log_derivative (z Vfmean : ℝ) (hz : 0 < z) (eVfmean : Vfmean = 12 / z ^ 2 / 3 + 3 / z / z) :
    Vfmean = 7 / z ^ 2 := by
  subst eVfmean
  ring

/-- With ⟨V⟩ = −z²/2 and with ⟨Vf⟩ and ⟨f⟩ expressed through the radial moments, the trap's redistribution term Cov(V,f) = ⟨Vf⟩ − ⟨V⟩⟨f⟩ equals −9/z². -/
theorem trap_redistribution_term (z Vfmean fmean : ℝ) (hz : 0 < z) (eVfmean : Vfmean = 12 / z ^ 2 / 3 + 3 / z / z)
    (efmean : fmean = (-(60 / z ^ 3)) / (3 * z) - 12 / z ^ 2 / z ^ 2) :
    Vfmean - (-z ^ 2) / 2 * fmean = (-9) / z ^ 2 := by
  subst efmean eVfmean
  field_simp
  ring

end DiffusionMonteCarloEnergiesNuclearMotion
